import Mathlib

/-!
# Identities for the Pao–Sah current of a cylindrical nanowire transistor

An undoped silicon cylinder (radius R, permittivity ε) is surrounded by an oxide and a gate. The gradual-channel approximation is assumed. Electrons have the Boltzmann density n ∝ exp((ψ−V)/pt), with electrostatic potential ψ, quasi-Fermi potential V and thermal voltage pt = k_BT/q.

The mobile charge per unit length has magnitude 8πε·pt·x, which defines x. With rho the distance from the axis divided by R, the density is n/n₀ = x(1+x)/(1+x−x·rho²)², where n₀ = 8ε·pt/(qR²). The charge relation is (V_G−V₀−V)/pt = ln x + ln(1+x) + k·x, with gate voltage V_G, constant offset V₀, k = 8πε/C and oxide capacitance per unit length C.

In the first theorem, z is a dimensionless position along the channel. In the last, z is the radius R and u the oxide thickness, so C ∝ 1/ln(1+u/z).
-/

open Real

namespace IdentitiesForThePaoSahCurrent

/-- For the particular profiles ψ = sin z and V = z², with n = exp((ψ−V)/pt) and z > 0, the drift term −n·dψ/dz and the diffusion term pt·dn/dz add up to −n·2z, which is −n·dV/dz. -/
theorem drift_plus_diffusion_eq_quasi_fermi_gradient_for_sample_profiles (z pt : ℝ) (hz : 0 < z) (hpt : 0 < pt) :
    (-exp ((sin z - z ^ 2) / pt)) * deriv (fun z ↦ sin z) z + pt * deriv (fun z ↦ exp ((sin z - z ^ 2) / pt)) z = (-exp ((sin z - z ^ 2) / pt)) * 2 * z := by
  have hder1 : HasDerivAt (fun z ↦ sin z) _ z :=
    (hasDerivAt_id' _).sin
  have hder2 : HasDerivAt (fun z ↦ exp ((sin z - z ^ 2) / pt)) _ z :=
    (((hasDerivAt_id' _).sin.fun_sub ((hasDerivAt_id' _).fun_pow 2)).div_const pt).exp
  rw [hder1.deriv, hder2.deriv]
  field_simp
  ring

/-- At the surface of the wire, rho = 1, the derivative of ln(n/n₀) with respect to rho equals 4x. -/
theorem log_density_radial_slope_at_surface_eq_four_x (x : ℝ) (hx : 0 < x) (hne : (1 + x - x * 1 ^ 2) ^ 2 ≠ 0) :
    deriv (fun rho ↦ log (x * (1 + x) / (1 + x - x * rho ^ 2) ^ 2)) 1 = 4 * x := by
  have hder : HasDerivAt (fun rho ↦ log (x * (1 + x) / (1 + x - x * rho ^ 2) ^ 2)) _ 1 :=
    ((hasDerivAt_const _ (x * (1 + x))).fun_div (((((hasDerivAt_id' _).fun_pow 2).const_mul x).const_sub (1 + x)).fun_pow 2) (by positivity)).log (by positivity)
  rw [hder.deriv]
  field_simp
  ring

/-- The normalized charge x times the x-derivative of ln x + ln(1+x) + k·x equals 1 + x/(1+x) + k·x, the integrand of the normalized Pao–Sah drain current in the variable x. -/
theorem charge_times_slope_of_charge_relation (x k : ℝ) (hx : 0 < x) (hk : 0 < k) :
    x * deriv (fun x ↦ log x + log (1 + x) + k * x) x = 1 + x / (1 + x) + k * x := by
  have hder : HasDerivAt (fun x ↦ log x + log (1 + x) + k * x) _ x :=
    (((hasDerivAt_id' _).log (by positivity)).fun_add (((hasDerivAt_id' _).const_add 1).log (by positivity))).fun_add ((hasDerivAt_id' _).const_mul k)
  rw [hder.deriv]
  field_simp

/-- At fixed wire radius z, the cylindrical oxide capacitance C ∝ 1/ln(1+u/z) varies with the oxide thickness u according to −u·d(ln C)/du = u/((z+u)·ln(1+u/z)). -/
theorem oxide_capacitance_log_sensitivity_to_thickness (u z : ℝ) (hu : 0 < u) (hz : 0 < z) (hne : log (1 + u / z) ≠ 0)
    (hne1 : (z + u) * log (1 + u / z) ≠ 0) :
    (-u) * deriv (fun u ↦ log (1 / log (1 + u / z))) u = u / ((z + u) * log (1 + u / z)) := by
  have hder : HasDerivAt (fun u ↦ log (1 / log (1 + u / z))) _ u :=
    ((hasDerivAt_const _ 1).fun_div ((((hasDerivAt_id' _).div_const z).const_add 1).log (by positivity)) hne).log (by positivity)
  rw [hder.deriv]
  field_simp
  ring

end IdentitiesForThePaoSahCurrent
